import Mathlib

/-!
# Five-point finite-field formulae for dipole moment, polarizability and hyperpolarizabilities

A molecule's ground-state energy in a static field f is taken as the polynomial E(f) = E0s − m1·f − m2·f²/2! − … − m8·f⁸/8!. Here m1, m2, m3, m4 are the dipole μ, polarizability α and hyperpolarizabilities β, γ. The hypotheses take E0s, m1…m8 and the field step Fs positive. D1p = E(Fs)−E(−Fs) and S1p = E(Fs)+E(−Fs); D2p and S2p are the same at 2Fs; gaP is the five-point estimate of γ.

Two Hückel models have sites 2a apart along the field and double-bond hopping −t; e is the elementary charge. For a two-electron polar bond with site energies ∓Δ, xi = Δ/t, ub = √(1+xi²), E = −2t√(1+(xi+eaf/t)²) and g1 = μ/(ea). For the four-site butadiene chain with central hopping −t′, r = (t′/t)², y = (eaf/t)², Ac = 9r/2−3, and qc is the secular polynomial's constant term, with energies in units of t.
-/

open Real

namespace FivePointFiniteFieldFormulaeFor

/-- For the eighth-degree energy polynomial, the difference E(Fs) − E(−Fs) contains only the odd orders: it equals −2μFs − βFs³/3 − m5·Fs⁵/60 − m7·Fs⁷/2520. -/
theorem energy_difference_contains_only_odd_orders (Fs E0s m1 m2 m3 m4 m5 m6 m7 m8 D1p : ℝ) (hFs : 0 < Fs) (hE0s : 0 < E0s) (hm1 : 0 < m1)
    (hm2 : 0 < m2) (hm3 : 0 < m3) (hm4 : 0 < m4) (hm5 : 0 < m5) (hm6 : 0 < m6) (hm7 : 0 < m7)
    (hm8 : 0 < m8)
    (eD1p : D1p = E0s - m1 * Fs - m2 * Fs ^ 2 / 2 - m3 * Fs ^ 3 / 6 - m4 * Fs ^ 4 / 24 - m5 * Fs ^ 5 / 120 - m6 * Fs ^ 6 / 720 - m7 * Fs ^ 7 / 5040 - m8 * Fs ^ 8 / 40320 - (E0s - m1 * (-Fs) - m2 * (-Fs) ^ 2 / 2 - m3 * (-Fs) ^ 3 / 6 - m4 * (-Fs) ^ 4 / 24 - m5 * (-Fs) ^ 5 / 120 - m6 * (-Fs) ^ 6 / 720 - m7 * (-Fs) ^ 7 / 5040 - m8 * (-Fs) ^ 8 / 40320)) :
    D1p = (-2) * m1 * Fs - m3 * Fs ^ 3 / 3 - m5 * Fs ^ 5 / 60 - m7 * Fs ^ 7 / 2520 := by
  subst eD1p
  ring

/-- The sum E(2Fs) + E(−2Fs) contains only the even orders: it equals 2E0s − α(2Fs)² − γ(2Fs)⁴/12 − m6·(2Fs)⁶/360 − m8·(2Fs)⁸/20160. -/
theorem energy_sum_at_double_step_contains_only_even_orders (Fs E0s m1 m2 m3 m4 m5 m6 m7 m8 S2p : ℝ) (hFs : 0 < Fs) (hE0s : 0 < E0s) (hm1 : 0 < m1)
    (hm2 : 0 < m2) (hm3 : 0 < m3) (hm4 : 0 < m4) (hm5 : 0 < m5) (hm6 : 0 < m6) (hm7 : 0 < m7)
    (hm8 : 0 < m8)
    (eS2p : S2p = E0s - m1 * (2 * Fs) - m2 * (2 * Fs) ^ 2 / 2 - m3 * (2 * Fs) ^ 3 / 6 - m4 * (2 * Fs) ^ 4 / 24 - m5 * (2 * Fs) ^ 5 / 120 - m6 * (2 * Fs) ^ 6 / 720 - m7 * (2 * Fs) ^ 7 / 5040 - m8 * (2 * Fs) ^ 8 / 40320 + (E0s - m1 * ((-2) * Fs) - m2 * ((-2) * Fs) ^ 2 / 2 - m3 * ((-2) * Fs) ^ 3 / 6 - m4 * ((-2) * Fs) ^ 4 / 24 - m5 * ((-2) * Fs) ^ 5 / 120 - m6 * ((-2) * Fs) ^ 6 / 720 - m7 * ((-2) * Fs) ^ 7 / 5040 - m8 * ((-2) * Fs) ^ 8 / 40320)) :
    S2p = 2 * E0s - m2 * (2 * Fs) ^ 2 - m4 * (2 * Fs) ^ 4 / 12 - m6 * (2 * Fs) ^ 6 / 360 - m8 * (2 * Fs) ^ 8 / 20160 := by
  subst eS2p
  ring

/-- The combination 8·D1p − D2p has no β term. It equals −12μFs plus terms of fifth and seventh order in the step. -/
theorem difference_combination_eliminates_beta (Fs E0s m1 m2 m3 m4 m5 m6 m7 m8 D1p D2p : ℝ) (hFs : 0 < Fs) (hE0s : 0 < E0s)
    (hm1 : 0 < m1) (hm2 : 0 < m2) (hm3 : 0 < m3) (hm4 : 0 < m4) (hm5 : 0 < m5) (hm6 : 0 < m6)
    (hm7 : 0 < m7) (hm8 : 0 < m8)
    (eD1p : D1p = E0s - m1 * Fs - m2 * Fs ^ 2 / 2 - m3 * Fs ^ 3 / 6 - m4 * Fs ^ 4 / 24 - m5 * Fs ^ 5 / 120 - m6 * Fs ^ 6 / 720 - m7 * Fs ^ 7 / 5040 - m8 * Fs ^ 8 / 40320 - (E0s - m1 * (-Fs) - m2 * (-Fs) ^ 2 / 2 - m3 * (-Fs) ^ 3 / 6 - m4 * (-Fs) ^ 4 / 24 - m5 * (-Fs) ^ 5 / 120 - m6 * (-Fs) ^ 6 / 720 - m7 * (-Fs) ^ 7 / 5040 - m8 * (-Fs) ^ 8 / 40320))
    (eD2p : D2p = E0s - m1 * (2 * Fs) - m2 * (2 * Fs) ^ 2 / 2 - m3 * (2 * Fs) ^ 3 / 6 - m4 * (2 * Fs) ^ 4 / 24 - m5 * (2 * Fs) ^ 5 / 120 - m6 * (2 * Fs) ^ 6 / 720 - m7 * (2 * Fs) ^ 7 / 5040 - m8 * (2 * Fs) ^ 8 / 40320 - (E0s - m1 * ((-2) * Fs) - m2 * ((-2) * Fs) ^ 2 / 2 - m3 * ((-2) * Fs) ^ 3 / 6 - m4 * ((-2) * Fs) ^ 4 / 24 - m5 * ((-2) * Fs) ^ 5 / 120 - m6 * ((-2) * Fs) ^ 6 / 720 - m7 * ((-2) * Fs) ^ 7 / 5040 - m8 * ((-2) * Fs) ^ 8 / 40320)) :
    8 * D1p - D2p = (-12) * m1 * Fs + 2 * m5 * Fs ^ 5 / 5 + m7 * Fs ^ 7 / 21 := by
  subst eD2p eD1p
  ring

/-- The combination 16·S1p − S2p has no γ term. It equals 30E0s − 12αFs² plus terms of sixth and eighth order in the step. -/
theorem sum_combination_eliminates_gamma (Fs E0s m1 m2 m3 m4 m5 m6 m7 m8 S1p S2p : ℝ) (hFs : 0 < Fs) (hE0s : 0 < E0s)
    (hm1 : 0 < m1) (hm2 : 0 < m2) (hm3 : 0 < m3) (hm4 : 0 < m4) (hm5 : 0 < m5) (hm6 : 0 < m6)
    (hm7 : 0 < m7) (hm8 : 0 < m8)
    (eS1p : S1p = E0s - m1 * Fs - m2 * Fs ^ 2 / 2 - m3 * Fs ^ 3 / 6 - m4 * Fs ^ 4 / 24 - m5 * Fs ^ 5 / 120 - m6 * Fs ^ 6 / 720 - m7 * Fs ^ 7 / 5040 - m8 * Fs ^ 8 / 40320 + (E0s - m1 * (-Fs) - m2 * (-Fs) ^ 2 / 2 - m3 * (-Fs) ^ 3 / 6 - m4 * (-Fs) ^ 4 / 24 - m5 * (-Fs) ^ 5 / 120 - m6 * (-Fs) ^ 6 / 720 - m7 * (-Fs) ^ 7 / 5040 - m8 * (-Fs) ^ 8 / 40320))
    (eS2p : S2p = E0s - m1 * (2 * Fs) - m2 * (2 * Fs) ^ 2 / 2 - m3 * (2 * Fs) ^ 3 / 6 - m4 * (2 * Fs) ^ 4 / 24 - m5 * (2 * Fs) ^ 5 / 120 - m6 * (2 * Fs) ^ 6 / 720 - m7 * (2 * Fs) ^ 7 / 5040 - m8 * (2 * Fs) ^ 8 / 40320 + (E0s - m1 * ((-2) * Fs) - m2 * ((-2) * Fs) ^ 2 / 2 - m3 * ((-2) * Fs) ^ 3 / 6 - m4 * ((-2) * Fs) ^ 4 / 24 - m5 * ((-2) * Fs) ^ 5 / 120 - m6 * ((-2) * Fs) ^ 6 / 720 - m7 * ((-2) * Fs) ^ 7 / 5040 - m8 * ((-2) * Fs) ^ 8 / 40320)) :
    16 * S1p - S2p = 30 * E0s - 12 * m2 * Fs ^ 2 + 2 * m6 * Fs ^ 6 / 15 + m8 * Fs ^ 8 / 84 := by
  subst eS2p eS1p
  ring

/-- The combination 2·D1p − D2p has no dipole term. It equals 2βFs³ plus terms of fifth and seventh order in the step. -/
theorem difference_combination_eliminates_dipole (Fs E0s m1 m2 m3 m4 m5 m6 m7 m8 D1p D2p : ℝ) (hFs : 0 < Fs) (hE0s : 0 < E0s)
    (hm1 : 0 < m1) (hm2 : 0 < m2) (hm3 : 0 < m3) (hm4 : 0 < m4) (hm5 : 0 < m5) (hm6 : 0 < m6)
    (hm7 : 0 < m7) (hm8 : 0 < m8)
    (eD1p : D1p = E0s - m1 * Fs - m2 * Fs ^ 2 / 2 - m3 * Fs ^ 3 / 6 - m4 * Fs ^ 4 / 24 - m5 * Fs ^ 5 / 120 - m6 * Fs ^ 6 / 720 - m7 * Fs ^ 7 / 5040 - m8 * Fs ^ 8 / 40320 - (E0s - m1 * (-Fs) - m2 * (-Fs) ^ 2 / 2 - m3 * (-Fs) ^ 3 / 6 - m4 * (-Fs) ^ 4 / 24 - m5 * (-Fs) ^ 5 / 120 - m6 * (-Fs) ^ 6 / 720 - m7 * (-Fs) ^ 7 / 5040 - m8 * (-Fs) ^ 8 / 40320))
    (eD2p : D2p = E0s - m1 * (2 * Fs) - m2 * (2 * Fs) ^ 2 / 2 - m3 * (2 * Fs) ^ 3 / 6 - m4 * (2 * Fs) ^ 4 / 24 - m5 * (2 * Fs) ^ 5 / 120 - m6 * (2 * Fs) ^ 6 / 720 - m7 * (2 * Fs) ^ 7 / 5040 - m8 * (2 * Fs) ^ 8 / 40320 - (E0s - m1 * ((-2) * Fs) - m2 * ((-2) * Fs) ^ 2 / 2 - m3 * ((-2) * Fs) ^ 3 / 6 - m4 * ((-2) * Fs) ^ 4 / 24 - m5 * ((-2) * Fs) ^ 5 / 120 - m6 * ((-2) * Fs) ^ 6 / 720 - m7 * ((-2) * Fs) ^ 7 / 5040 - m8 * ((-2) * Fs) ^ 8 / 40320)) :
    2 * D1p - D2p = 2 * m3 * Fs ^ 3 + m5 * Fs ^ 5 / 2 + m7 * Fs ^ 7 / 20 := by
  subst eD2p eD1p
  ring

/-- The combination 4·S1p − S2p has no α term. It equals 6E0s + γFs⁴ plus terms of sixth and eighth order in the step. -/
theorem sum_combination_eliminates_polarizability (Fs E0s m1 m2 m3 m4 m5 m6 m7 m8 S1p S2p : ℝ) (hFs : 0 < Fs) (hE0s : 0 < E0s)
    (hm1 : 0 < m1) (hm2 : 0 < m2) (hm3 : 0 < m3) (hm4 : 0 < m4) (hm5 : 0 < m5) (hm6 : 0 < m6)
    (hm7 : 0 < m7) (hm8 : 0 < m8)
    (eS1p : S1p = E0s - m1 * Fs - m2 * Fs ^ 2 / 2 - m3 * Fs ^ 3 / 6 - m4 * Fs ^ 4 / 24 - m5 * Fs ^ 5 / 120 - m6 * Fs ^ 6 / 720 - m7 * Fs ^ 7 / 5040 - m8 * Fs ^ 8 / 40320 + (E0s - m1 * (-Fs) - m2 * (-Fs) ^ 2 / 2 - m3 * (-Fs) ^ 3 / 6 - m4 * (-Fs) ^ 4 / 24 - m5 * (-Fs) ^ 5 / 120 - m6 * (-Fs) ^ 6 / 720 - m7 * (-Fs) ^ 7 / 5040 - m8 * (-Fs) ^ 8 / 40320))
    (eS2p : S2p = E0s - m1 * (2 * Fs) - m2 * (2 * Fs) ^ 2 / 2 - m3 * (2 * Fs) ^ 3 / 6 - m4 * (2 * Fs) ^ 4 / 24 - m5 * (2 * Fs) ^ 5 / 120 - m6 * (2 * Fs) ^ 6 / 720 - m7 * (2 * Fs) ^ 7 / 5040 - m8 * (2 * Fs) ^ 8 / 40320 + (E0s - m1 * ((-2) * Fs) - m2 * ((-2) * Fs) ^ 2 / 2 - m3 * ((-2) * Fs) ^ 3 / 6 - m4 * ((-2) * Fs) ^ 4 / 24 - m5 * ((-2) * Fs) ^ 5 / 120 - m6 * ((-2) * Fs) ^ 6 / 720 - m7 * ((-2) * Fs) ^ 7 / 5040 - m8 * ((-2) * Fs) ^ 8 / 40320)) :
    4 * S1p - S2p = 6 * E0s + m4 * Fs ^ 4 + m6 * Fs ^ 6 / 6 + m8 * Fs ^ 8 / 80 := by
  subst eS2p eS1p
  ring

/-- For the eighth-degree energy polynomial, the five-point dipole estimate (−2·D1p/3 + D2p/12)/Fs equals μ − m5·Fs⁴/30 − m7·Fs⁶/252. -/
theorem five_point_dipole_truncation_error (Fs E0s m1 m2 m3 m4 m5 m6 m7 m8 D1p D2p : ℝ) (hFs : 0 < Fs) (hE0s : 0 < E0s)
    (hm1 : 0 < m1) (hm2 : 0 < m2) (hm3 : 0 < m3) (hm4 : 0 < m4) (hm5 : 0 < m5) (hm6 : 0 < m6)
    (hm7 : 0 < m7) (hm8 : 0 < m8)
    (eD1p : D1p = E0s - m1 * Fs - m2 * Fs ^ 2 / 2 - m3 * Fs ^ 3 / 6 - m4 * Fs ^ 4 / 24 - m5 * Fs ^ 5 / 120 - m6 * Fs ^ 6 / 720 - m7 * Fs ^ 7 / 5040 - m8 * Fs ^ 8 / 40320 - (E0s - m1 * (-Fs) - m2 * (-Fs) ^ 2 / 2 - m3 * (-Fs) ^ 3 / 6 - m4 * (-Fs) ^ 4 / 24 - m5 * (-Fs) ^ 5 / 120 - m6 * (-Fs) ^ 6 / 720 - m7 * (-Fs) ^ 7 / 5040 - m8 * (-Fs) ^ 8 / 40320))
    (eD2p : D2p = E0s - m1 * (2 * Fs) - m2 * (2 * Fs) ^ 2 / 2 - m3 * (2 * Fs) ^ 3 / 6 - m4 * (2 * Fs) ^ 4 / 24 - m5 * (2 * Fs) ^ 5 / 120 - m6 * (2 * Fs) ^ 6 / 720 - m7 * (2 * Fs) ^ 7 / 5040 - m8 * (2 * Fs) ^ 8 / 40320 - (E0s - m1 * ((-2) * Fs) - m2 * ((-2) * Fs) ^ 2 / 2 - m3 * ((-2) * Fs) ^ 3 / 6 - m4 * ((-2) * Fs) ^ 4 / 24 - m5 * ((-2) * Fs) ^ 5 / 120 - m6 * ((-2) * Fs) ^ 6 / 720 - m7 * ((-2) * Fs) ^ 7 / 5040 - m8 * ((-2) * Fs) ^ 8 / 40320)) :
    ((-2) * D1p / 3 + D2p / 12) / Fs = m1 - m5 * Fs ^ 4 / 30 - m7 * Fs ^ 6 / 252 := by
  subst eD2p eD1p
  field_simp
  ring

/-- For the eighth-degree energy polynomial, the five-point polarizability estimate (5·E0s/2 − 4·S1p/3 + S2p/12)/Fs² equals α − m6·Fs⁴/90 − m8·Fs⁶/1008. -/
theorem five_point_polarizability_truncation_error (Fs E0s m1 m2 m3 m4 m5 m6 m7 m8 S1p S2p : ℝ) (hFs : 0 < Fs) (hE0s : 0 < E0s)
    (hm1 : 0 < m1) (hm2 : 0 < m2) (hm3 : 0 < m3) (hm4 : 0 < m4) (hm5 : 0 < m5) (hm6 : 0 < m6)
    (hm7 : 0 < m7) (hm8 : 0 < m8)
    (eS1p : S1p = E0s - m1 * Fs - m2 * Fs ^ 2 / 2 - m3 * Fs ^ 3 / 6 - m4 * Fs ^ 4 / 24 - m5 * Fs ^ 5 / 120 - m6 * Fs ^ 6 / 720 - m7 * Fs ^ 7 / 5040 - m8 * Fs ^ 8 / 40320 + (E0s - m1 * (-Fs) - m2 * (-Fs) ^ 2 / 2 - m3 * (-Fs) ^ 3 / 6 - m4 * (-Fs) ^ 4 / 24 - m5 * (-Fs) ^ 5 / 120 - m6 * (-Fs) ^ 6 / 720 - m7 * (-Fs) ^ 7 / 5040 - m8 * (-Fs) ^ 8 / 40320))
    (eS2p : S2p = E0s - m1 * (2 * Fs) - m2 * (2 * Fs) ^ 2 / 2 - m3 * (2 * Fs) ^ 3 / 6 - m4 * (2 * Fs) ^ 4 / 24 - m5 * (2 * Fs) ^ 5 / 120 - m6 * (2 * Fs) ^ 6 / 720 - m7 * (2 * Fs) ^ 7 / 5040 - m8 * (2 * Fs) ^ 8 / 40320 + (E0s - m1 * ((-2) * Fs) - m2 * ((-2) * Fs) ^ 2 / 2 - m3 * ((-2) * Fs) ^ 3 / 6 - m4 * ((-2) * Fs) ^ 4 / 24 - m5 * ((-2) * Fs) ^ 5 / 120 - m6 * ((-2) * Fs) ^ 6 / 720 - m7 * ((-2) * Fs) ^ 7 / 5040 - m8 * ((-2) * Fs) ^ 8 / 40320)) :
    (5 * E0s / 2 - 4 * S1p / 3 + S2p / 12) / Fs ^ 2 = m2 - m6 * Fs ^ 4 / 90 - m8 * Fs ^ 6 / 1008 := by
  subst eS2p eS1p
  field_simp
  ring

/-- For the eighth-degree energy polynomial, the five-point estimate (D1p − D2p/2)/Fs³ of the first hyperpolarizability equals β + m5·Fs²/4 + m7·Fs⁴/40. -/
theorem five_point_beta_truncation_error (Fs E0s m1 m2 m3 m4 m5 m6 m7 m8 D1p D2p : ℝ) (hFs : 0 < Fs) (hE0s : 0 < E0s)
    (hm1 : 0 < m1) (hm2 : 0 < m2) (hm3 : 0 < m3) (hm4 : 0 < m4) (hm5 : 0 < m5) (hm6 : 0 < m6)
    (hm7 : 0 < m7) (hm8 : 0 < m8)
    (eD1p : D1p = E0s - m1 * Fs - m2 * Fs ^ 2 / 2 - m3 * Fs ^ 3 / 6 - m4 * Fs ^ 4 / 24 - m5 * Fs ^ 5 / 120 - m6 * Fs ^ 6 / 720 - m7 * Fs ^ 7 / 5040 - m8 * Fs ^ 8 / 40320 - (E0s - m1 * (-Fs) - m2 * (-Fs) ^ 2 / 2 - m3 * (-Fs) ^ 3 / 6 - m4 * (-Fs) ^ 4 / 24 - m5 * (-Fs) ^ 5 / 120 - m6 * (-Fs) ^ 6 / 720 - m7 * (-Fs) ^ 7 / 5040 - m8 * (-Fs) ^ 8 / 40320))
    (eD2p : D2p = E0s - m1 * (2 * Fs) - m2 * (2 * Fs) ^ 2 / 2 - m3 * (2 * Fs) ^ 3 / 6 - m4 * (2 * Fs) ^ 4 / 24 - m5 * (2 * Fs) ^ 5 / 120 - m6 * (2 * Fs) ^ 6 / 720 - m7 * (2 * Fs) ^ 7 / 5040 - m8 * (2 * Fs) ^ 8 / 40320 - (E0s - m1 * ((-2) * Fs) - m2 * ((-2) * Fs) ^ 2 / 2 - m3 * ((-2) * Fs) ^ 3 / 6 - m4 * ((-2) * Fs) ^ 4 / 24 - m5 * ((-2) * Fs) ^ 5 / 120 - m6 * ((-2) * Fs) ^ 6 / 720 - m7 * ((-2) * Fs) ^ 7 / 5040 - m8 * ((-2) * Fs) ^ 8 / 40320)) :
    (D1p - D2p / 2) / Fs ^ 3 = m3 + m5 * Fs ^ 2 / 4 + m7 * Fs ^ 4 / 40 := by
  subst eD2p eD1p
  field_simp
  ring

/-- For the eighth-degree energy polynomial, the five-point estimate gaP = (−6·E0s + 4·S1p − S2p)/Fs⁴ of the second hyperpolarizability equals γ + m6·Fs²/6 + m8·Fs⁴/80. -/
theorem five_point_gamma_truncation_error (Fs E0s m1 m2 m3 m4 m5 m6 m7 m8 S1p S2p gaP : ℝ) (hFs : 0 < Fs) (hE0s : 0 < E0s)
    (hm1 : 0 < m1) (hm2 : 0 < m2) (hm3 : 0 < m3) (hm4 : 0 < m4) (hm5 : 0 < m5) (hm6 : 0 < m6)
    (hm7 : 0 < m7) (hm8 : 0 < m8)
    (eS1p : S1p = E0s - m1 * Fs - m2 * Fs ^ 2 / 2 - m3 * Fs ^ 3 / 6 - m4 * Fs ^ 4 / 24 - m5 * Fs ^ 5 / 120 - m6 * Fs ^ 6 / 720 - m7 * Fs ^ 7 / 5040 - m8 * Fs ^ 8 / 40320 + (E0s - m1 * (-Fs) - m2 * (-Fs) ^ 2 / 2 - m3 * (-Fs) ^ 3 / 6 - m4 * (-Fs) ^ 4 / 24 - m5 * (-Fs) ^ 5 / 120 - m6 * (-Fs) ^ 6 / 720 - m7 * (-Fs) ^ 7 / 5040 - m8 * (-Fs) ^ 8 / 40320))
    (eS2p : S2p = E0s - m1 * (2 * Fs) - m2 * (2 * Fs) ^ 2 / 2 - m3 * (2 * Fs) ^ 3 / 6 - m4 * (2 * Fs) ^ 4 / 24 - m5 * (2 * Fs) ^ 5 / 120 - m6 * (2 * Fs) ^ 6 / 720 - m7 * (2 * Fs) ^ 7 / 5040 - m8 * (2 * Fs) ^ 8 / 40320 + (E0s - m1 * ((-2) * Fs) - m2 * ((-2) * Fs) ^ 2 / 2 - m3 * ((-2) * Fs) ^ 3 / 6 - m4 * ((-2) * Fs) ^ 4 / 24 - m5 * ((-2) * Fs) ^ 5 / 120 - m6 * ((-2) * Fs) ^ 6 / 720 - m7 * ((-2) * Fs) ^ 7 / 5040 - m8 * ((-2) * Fs) ^ 8 / 40320))
    (egaP : gaP = ((-6) * E0s + 4 * S1p - S2p) / Fs ^ 4) :
    gaP = m4 + m6 * Fs ^ 2 / 6 + m8 * Fs ^ 4 / 80 := by
  subst egaP eS2p eS1p
  field_simp
  ring

/-- For xi > 0, the derivative of 2√(1 + xi²) with respect to xi equals 2·xi/ub, the reduced dipole g1 of the polar bond. -/
theorem polar_bond_reduced_dipole_as_derivative (xi ub g1 : ℝ) (hxi : 0 < xi) (eub : ub = √(1 + xi ^ 2)) (eg1 : g1 = 2 * xi / ub) :
    deriv (fun xi ↦ 2 * √(1 + xi ^ 2)) xi = g1 := by
  subst eg1 eub
  have hder : HasDerivAt (fun xi ↦ 2 * √(1 + xi ^ 2)) _ xi :=
    ((((hasDerivAt_id' _).fun_pow 2).const_add 1).sqrt (by positivity)).const_mul 2
  rw [hder.deriv]
  ring

/-- For positive y and r, the constant term qc = (1 − 3y)² + 9ry of the butadiene secular polynomial expands in the squared reduced field y as 1 + 2·Ac·y + 9y². -/
theorem butadiene_secular_constant_term_expansion (y r Ac qc : ℝ) (hy : 0 < y) (hr : 0 < r) (eAc : Ac = 9 * r / 2 - 3)
    (eqc : qc = (1 - 3 * y) ^ 2 + 9 * r * y) :
    qc = 1 + 2 * Ac * y + 9 * y ^ 2 := by
  subst eqc eAc
  ring

end FivePointFiniteFieldFormulaeFor
